import Mathlib

/-!
# Net and staggered spin densities in a two-sublattice antiferromagnet with an energy offset

Conduction electrons in an antiferromagnetic sheet have band mass m and hop between sublattices A and B with amplitude ts > 0. They couple to the opposite moments with exchange Js > 0. The sublattice potential energies are +de and −de. Without spin-orbit coupling, the lower bands for spin ±1 along the Néel vector have energies ħ²k²/2m − W±, where W± = √(ts² + (Js ± de)²). At zero temperature both lower bands are occupied and the upper ones empty.

With D = m/(2πħ²), the total density is fixed at 2D·es, defining the Fermi energy es > 0. The band densities are n± = D(es ± (W₊ − W₋)/2). Along the Néel vector, in units of ħ/2, the equilibrium net spin density (A plus B) is S₀ = D(W₊ − W₋), and the staggered one (A minus B) is N₀ = −n₊(Js + de)/W₊ − n₋(Js − de)/W₋.
-/

open Real

namespace NetAndStaggeredSpinDensitiesIn

/-- The splitting W₊ − W₋ of the lower bands, which is S₀/D, has derivative 2·Js/√(ts² + Js²) with respect to the offset de at de = 0. -/
theorem band_splitting_slope_at_zero_offset (Js ts : ℝ) (hJs : 0 < Js) (hts : 0 < ts) :
    deriv (fun de ↦ √(ts ^ 2 + (Js + de) ^ 2) - √(ts ^ 2 + (Js - de) ^ 2)) 0 = 2 * Js / √(ts ^ 2 + Js ^ 2) := by
  have hder : HasDerivAt (fun de ↦ √(ts ^ 2 + (Js + de) ^ 2) - √(ts ^ 2 + (Js - de) ^ 2)) _ 0 :=
    (((((hasDerivAt_id' _).const_add Js).fun_pow 2).const_add (ts ^ 2)).sqrt (by positivity)).fun_sub (((((hasDerivAt_id' _).const_sub Js).fun_pow 2).const_add (ts ^ 2)).sqrt (by positivity))
  rw [hder.deriv]
  ring

/-- At zero offset, the expression for N₀/D, the equilibrium staggered spin density divided by D, reduces to −2·es·Js/√(ts² + Js²). -/
theorem staggered_spin_density_at_zero_offset (Js ts es : ℝ) (hJs : 0 < Js) (hts : 0 < ts) (hes : 0 < es)
    (hne : √(ts ^ 2 + (Js + 0) ^ 2) ≠ 0) (hne1 : √(ts ^ 2 + (Js - 0) ^ 2) ≠ 0) :
    -((es + (√(ts ^ 2 + (Js + 0) ^ 2) - √(ts ^ 2 + (Js - 0) ^ 2)) / 2) * (Js + 0) / √(ts ^ 2 + (Js + 0) ^ 2) + (es - (√(ts ^ 2 + (Js + 0) ^ 2) - √(ts ^ 2 + (Js - 0) ^ 2)) / 2) * (Js - 0) / √(ts ^ 2 + (Js - 0) ^ 2)) = (-2) * es * Js / √(ts ^ 2 + Js ^ 2) := by
  ring

end NetAndStaggeredSpinDensitiesIn
